import Mathlib

/-!
# Threshold shift of a p-type 4H-SiC MOS structure by a donor sheet

A p-type 4H-SiC layer under a gate oxide contains a thin sheet of ionised nitrogen or phosphorus donors. The model is one-dimensional, with uniform, fully ionised acceptors and no mobile charge in the depletion layer. The potential is zero in the neutral bulk and has a fixed interface value at threshold. Gate and oxide properties are the same with and without donors.

n is the acceptor density, s the number of donors per unit area, z the depth of the sheet below the interface, x the depth coordinate, w the depletion width with donors, q1 the elementary charge and ep the permittivity of SiC. At threshold the depletion width is w0 without donors and W = √(w0² + 2·s·z/n) with them. The width z + s/n is the one at which the field just in front of the sheet vanishes. The expression n·(W − w0) − s is the threshold voltage shift times the oxide capacitance per unit area, divided by q1.
-/

open Real

namespace ThresholdShiftOfAPType

/-- The negative derivative, at the interface, of the potential between interface and donor sheet is q1·(n·w − s)/ep. This is the electric field at the interface. -/
theorem interface_field_from_potential (n s z w q1 ep : ℝ) (hn : 0 < n) (hs : 0 < s) (hz : 0 < z) (hw : 0 < w) (hq1 : 0 < q1)
    (hep : 0 < ep) :
    -deriv (fun x ↦ q1 * (n * (w - x) ^ 2 / 2 - s * (z - x)) / ep) 0 = q1 * (n * w - s) / ep := by
  have hder : HasDerivAt (fun x ↦ q1 * (n * (w - x) ^ 2 / 2 - s * (z - x)) / ep) _ 0 :=
    (((((((hasDerivAt_id' _).const_sub w).fun_pow 2).const_mul n).div_const 2).fun_sub (((hasDerivAt_id' _).const_sub z).const_mul s)).const_mul q1).div_const ep
  rw [hder.deriv]
  ring

/-- The square of the threshold depletion width with donors, minus the square of the width at which the field just in front of the sheet vanishes, equals w0² − z² − (s/n)². -/
theorem threshold_width_sq_sub_zero_field_width_sq (n s z w0 : ℝ) (hn : 0 < n) (hs : 0 < s) (hz : 0 < z) (hw0 : 0 < w0) :
    w0 ^ 2 + 2 * s * z / n - (z + s / n) ^ 2 = w0 ^ 2 - z ^ 2 - (s / n) ^ 2 := by
  ring

/-- The derivative of the threshold shift, multiplied by the oxide capacitance per unit area and divided by the elementary charge, with respect to the donor number per unit area is −(1 − z/W). -/
theorem deriv_scaled_threshold_shift_wrt_donor_density (n s z w0 : ℝ) (hn : 0 < n) (hs : 0 < s) (hz : 0 < z) (hw0 : 0 < w0) :
    deriv (fun s ↦ n * (√(w0 ^ 2 + 2 * s * z / n) - w0) - s) s = -(1 - z / √(w0 ^ 2 + 2 * s * z / n)) := by
  have hder : HasDerivAt (fun s ↦ n * (√(w0 ^ 2 + 2 * s * z / n) - w0) - s) _ s :=
    ((((((((hasDerivAt_id' _).const_mul 2).mul_const z).div_const n).const_add (w0 ^ 2)).sqrt (by positivity)).sub_const w0).const_mul n).fun_sub (hasDerivAt_id' _)
  rw [hder.deriv]
  field_simp
  ring

end ThresholdShiftOfAPType
